import Mathlib

/-!
# Pitch walk in a line array: line centres shifted by one mean spacing

An infinite array of identical parallel lines runs along y on a uniform substrate. The lines form two families, with centres along x at

x⁺(n, δ) = 2np + (p + δ)/2 and x⁻(n, δ) = 2np − (p + δ)/2.

Here p is the mean spacing, δ is the pitch walk and the integer n labels the periods. Neighbouring spacings alternate between p + δ and p − δ, and the array has period 2p. In the theorems, pp is the mean spacing p, dd is the pitch walk δ, and n is the period index, treated as a real number. All three are assumed positive. The theorems are algebraic identities that compare the centres, moved by p along x, with the centres of the array that has the reversed pitch walk −δ.
-/

open Real

namespace PitchWalkInALineArray

/-- Moving the minus-family centre of index n by the mean spacing p gives the plus-family centre of the same index for the reversed pitch walk: x⁻(n, δ) + p = x⁺(n, −δ). -/
theorem minus_centre_shifted_eq_plus_centre_of_reversed_walk (pp dd n : ℝ) (hpp : 0 < pp) (hdd : 0 < dd) (hn : 0 < n) :
    2 * n * pp - (pp + dd) / 2 + pp = 2 * n * pp + (pp - dd) / 2 := by
  ring

/-- Moving the plus-family centre of index n by the mean spacing p gives the minus-family centre of index n + 1 for the reversed pitch walk: x⁺(n, δ) + p = x⁻(n + 1, −δ). -/
theorem plus_centre_shifted_eq_next_minus_centre_of_reversed_walk (pp dd n : ℝ) (hpp : 0 < pp) (hdd : 0 < dd) (hn : 0 < n) :
    2 * n * pp + (pp + dd) / 2 + pp = 2 * (n + 1) * pp - (pp - dd) / 2 := by
  ring

end PitchWalkInALineArray
